import Mathlib

/-!
# Sound absorption by vibrational relaxation in a polyatomic gas

A weak plane sound wave of angular frequency ω crosses an ideal polyatomic gas. Translation and rotation (molar heat capacity c_∞ at constant volume) follow at once, with temperature T = T₀ + Θ cos ωt. Vibration (small molar heat capacity c_vib) has temperature T_v and relaxes by dT_v/dt = (T − T_v)/τ. R is the gas constant.

In the lag equation, y = ωt, z = ωτ and Dl = (T − T_v)/Θ. In the energy ratio, a = c_∞/R, b = c_vib/R and z = ωτ. In the dispersion integrand, x = ωτ belongs to the frequency at which the speed is sought, and y = ω′τ to the frequency ω′ integrated over. In the heat capacity, g is the equilibrium temperature divided by the characteristic temperature Θ_v of a doubly degenerate harmonic vibration.
-/

open Real

namespace SoundAbsorptionByVibrationalRelaxationIn

/-- The stated oscillating difference between the translational and vibrational temperatures satisfies the relaxation equation driven by the temperature swing of the wave. -/
theorem temperature_lag_solves_relaxation_equation (y z Dl : ℝ) (hy : 0 < y) (hz : 0 < z) (eDl : Dl = z * (z * cos y - sin y) / (1 + z ^ 2)) :
    z * deriv (fun y ↦ z * (z * cos y - sin y) / (1 + z ^ 2)) y + Dl = (-z) * sin y := by
  subst eDl
  have hder : HasDerivAt (fun y ↦ z * (z * cos y - sin y) / (1 + z ^ 2)) _ y :=
    ((((hasDerivAt_id' _).cos.const_mul z).fun_sub (hasDerivAt_id' _).sin).const_mul z).div_const (1 + z ^ 2)
  rw [hder.deriv]
  field_simp
  ring

/-- The mean lost power per mole, b z/(2(1 + z²)) in units of ωRΘ²/T₀, is divided by ω and by the mean wave energy per mole. The ratio equals c_vib R/(c_∞(c_∞ + R)) times ωτ/(1 + ω²τ²). -/
theorem lost_power_over_frequency_times_wave_energy (a b z : ℝ) (ha : 0 < a) (hb : 0 < b) (hz : 0 < z) :
    b * z / (2 * (1 + z ^ 2)) / ((1 + 1 / a) / (2 * (1 / a) ^ 2)) = b / (a * (a + 1)) * z / (1 + z ^ 2) := by
  field_simp

/-- The difference of the absorption factor y²/(1 + y²) between the frequencies ω′ and ω, divided by y² − x², equals the product of 1/(1 + x²) and 1/(1 + y²). -/
theorem subtracted_dispersion_integrand_factorizes (x y : ℝ) (hx : 0 < x) (hy : 0 < y) (hne : y ^ 2 - x ^ 2 ≠ 0) :
    (y ^ 2 / (1 + y ^ 2) - x ^ 2 / (1 + x ^ 2)) / (y ^ 2 - x ^ 2) = 1 / ((1 + x ^ 2) * (1 + y ^ 2)) := by
  field_simp
  ring

/-- The thermal energy of a doubly degenerate harmonic vibration, 2/(exp(1/g) − 1) per mole in units of RΘ_v, has the temperature derivative c_vib/R = 2 exp(1/g)/(g²(exp(1/g) − 1)²). -/
theorem vibrational_heat_capacity_from_energy (g : ℝ) (hg : 0 < g) (hne : exp (1 / g) - 1 ≠ 0)
    (hne1 : g ^ 2 * (exp (1 / g) - 1) ^ 2 ≠ 0) :
    deriv (fun g ↦ 2 / (exp (1 / g) - 1)) g = 2 * exp (1 / g) / (g ^ 2 * (exp (1 / g) - 1) ^ 2) := by
  have hder : HasDerivAt (fun g ↦ 2 / (exp (1 / g) - 1)) _ g :=
    (hasDerivAt_const _ 2).fun_div (((hasDerivAt_const _ 1).fun_div (hasDerivAt_id' _) (by positivity)).exp.sub_const 1) hne
  rw [hder.deriv]
  field_simp
  ring

end SoundAbsorptionByVibrationalRelaxationIn
